import Mathlib

/-!
# Identities for comparing radial Dirac levels in central potentials

An electron moves in a central potential; energies are in mc², lengths in ħ/mc. Pa, Qa are r times the upper and lower radial amplitudes at radius r, for potential energy Va and energy Wa (rest energy included). Pb, Qb, Vb, Wb describe a second solution with the same Dirac quantum number kap. The numbers dPa, dQa, dPb, dQb stand for the r-derivatives, assumed to obey the radial Dirac equations

P′ = −kap·P/r + (W+1−V)·Q,
Q′ = kap·Q/r − (W−1−V)·P.

The constant v is arbitrary. With zs = Zα (nuclear charge number times fine-structure constant), a point nucleus gives potential energy −zs/r, and a uniformly charged ball of radius rs gives −zs·(3rs²−r²)/(2rs³) inside. The Yukawa potential is V(r) = −zs·exp(−mu·r)/r, with inverse screening length mu. Its tangent shifted Coulomb potential BY − zY/r has the same value and slope at radius t.
-/

open Real

namespace IdentitiesForComparingRadialDiracLevels

/-- For two solutions of the radial Dirac equations with the same kap, the derivative of Pa·Qb − Pb·Qa, written out by the product rule, equals (Vb − Va − Wb + Wa)·(Pa·Pb + Qa·Qb). -/
theorem wronskian_derivative_for_two_potentials (Pa Qa Pb Qb Va Vb Wa Wb kap r dPa dPb dQa dQb : ℝ) (hr : 0 < r)
    (edPa : dPa = (-kap) * Pa / r + (Wa + 1 - Va) * Qa)
    (edPb : dPb = (-kap) * Pb / r + (Wb + 1 - Vb) * Qb)
    (edQa : dQa = kap * Qa / r - (Wa - 1 - Va) * Pa)
    (edQb : dQb = kap * Qb / r - (Wb - 1 - Vb) * Pb) :
    dPa * Qb + Pa * dQb - dPb * Qa - Pb * dQa = (Vb - Va - Wb + Wa) * (Pa * Pb + Qa * Qb) := by
  subst edQb edQa edPb edPa
  ring

/-- For a solution of the radial Dirac equations and any constant v, the derivative of Pa·Qa − v·Pa², written out by the product rule, equals (Wa + 1 − Va)·(Qa − v·Pa)² plus Pa² times 2·kap·v/r + (1 + v²)·(Va − Wa) + 1 − v². -/
theorem quadratic_form_derivative_as_weighted_squares (Pa Qa Va Wa kap r v dPa dQa : ℝ) (hr : 0 < r)
    (edPa : dPa = (-kap) * Pa / r + (Wa + 1 - Va) * Qa)
    (edQa : dQa = kap * Qa / r - (Wa - 1 - Va) * Pa) :
    dPa * Qa + Pa * dQa - 2 * v * Pa * dPa = (Wa + 1 - Va) * (Qa - v * Pa) ^ 2 + (2 * kap * v / r + (1 + v ^ 2) * (Va - Wa) + 1 - v ^ 2) * Pa ^ 2 := by
  subst edQa edPa
  ring

/-- The shifted Coulomb potential tangent to the Yukawa potential V at radius t has strength zY = t²·V′(t) equal to zs·(1 + mu·t)·exp(−mu·t). -/
theorem yukawa_tangent_coulomb_strength (t mu zs zY : ℝ) (ht : 0 < t) (hmu : 0 < mu) (hzs : 0 < zs)
    (ezY : zY = t ^ 2 * deriv (fun r ↦ (-zs) * exp ((-mu) * r) / r) t) :
    zY = zs * (1 + mu * t) * exp ((-mu) * t) := by
  subst ezY
  have hder : HasDerivAt (fun r ↦ (-zs) * exp ((-mu) * r) / r) _ t :=
    (((hasDerivAt_id' _).const_mul (-mu)).exp.const_mul (-zs)).fun_div (hasDerivAt_id' _) (by positivity)
  rw [hder.deriv]
  field_simp
  ring

/-- The shifted Coulomb potential tangent to the Yukawa potential V at radius t has constant shift BY = V(t) + zY/t equal to zs·mu·exp(−mu·t). -/
theorem yukawa_tangent_energy_shift (t mu zs zY BY : ℝ) (ht : 0 < t) (hmu : 0 < mu) (hzs : 0 < zs)
    (ezY : zY = t ^ 2 * deriv (fun r ↦ (-zs) * exp ((-mu) * r) / r) t)
    (eBY : BY = (-zs) * exp ((-mu) * t) / t + zY / t) :
    BY = zs * mu * exp ((-mu) * t) := by
  subst eBY ezY
  have hder : HasDerivAt (fun r ↦ (-zs) * exp ((-mu) * r) / r) _ t :=
    (((hasDerivAt_id' _).const_mul (-mu)).exp.const_mul (-zs)).fun_div (hasDerivAt_id' _) (by positivity)
  rw [hder.deriv]
  field_simp
  ring

/-- The expression for the potential energy inside a uniformly charged ball of radius rs, minus the potential energy −zs/r of a point nucleus of the same charge, equals zs·(rs − r)²·(2rs + r)/(2rs³·r). -/
theorem uniform_ball_minus_point_nucleus_potential (r rs zs : ℝ) (hr : 0 < r) (hrs : 0 < rs) (hzs : 0 < zs) :
    zs / r - zs * (3 * rs ^ 2 - r ^ 2) / (2 * rs ^ 3) = zs * (rs - r) ^ 2 * (2 * rs + r) / (2 * rs ^ 3 * r) := by
  field_simp
  ring

end IdentitiesForComparingRadialDiracLevels
